import Mathlib

/-!
# Thermal expansion along and across copper lines in polyimide

A thin, free layer consists of long, bonded copper and polyimide stripes of equal thickness, both isotropic, linear elastic, in uniform plane stress and stress-free before heating. Equal lengthwise strain, zero transverse stress and zero net force give the expansion coefficients along and across the lines, taken here as premises:

parS = (fs·Ya·xa + (1−fs)·Yb·xb)/(fs·Ya + (1−fs)·Yb),
perpS = fs·(1+na)·xa + (1−fs)·(1+nb)·xb − nuS·parS.

Here fs is the copper area fraction. Ya, na, xa are copper's Young's modulus, Poisson ratio and thermal expansion coefficient; Yb, nb, xb are polyimide's. Further, nuS = fs·na + (1−fs)·nb is the mean Poisson ratio, uS = (1−fs)·Yb/(fs·Ya) is the ratio of lengthwise stiffnesses, polyimide to copper, and bS = (xb−xa)·uS/(1+uS) is the copper's elastic lengthwise strain per kelvin. In the derivatives, parS and perpS are written out, and the other material parameters and fs are held fixed.
-/

open Real

namespace ThermalExpansionAlongAndAcrossCopper

/-- The expansion coefficient along the lines equals that of copper plus the copper's elastic strain per kelvin, bS. -/
theorem expansion_along_eq_copper_expansion_plus_elastic_stretch (fs Ya Yb xa xb uS bS parS : ℝ) (hfs : 0 < fs) (hYa : 0 < Ya) (hYb : 0 < Yb)
    (hxa : 0 < xa) (hxb : 0 < xb) (hne : 1 + uS ≠ 0) (hne1 : fs * Ya + (1 - fs) * Yb ≠ 0)
    (euS : uS = (1 - fs) * Yb / (fs * Ya)) (ebS : bS = (xb - xa) * uS / (1 + uS))
    (eparS : parS = (fs * Ya * xa + (1 - fs) * Yb * xb) / (fs * Ya + (1 - fs) * Yb)) :
    parS = xa + bS := by
  subst eparS ebS euS
  field_simp
  ring

/-- The derivative of the expansion coefficient along the lines with respect to the polyimide's expansion coefficient is uS/(1 + uS). -/
theorem deriv_expansion_along_wrt_polyimide_expansion (fs Ya Yb xa xb uS : ℝ) (hfs : 0 < fs) (hYa : 0 < Ya) (hYb : 0 < Yb) (hxa : 0 < xa)
    (hxb : 0 < xb) (hne : fs * Ya + (1 - fs) * Yb ≠ 0) (hne1 : 1 + uS ≠ 0)
    (euS : uS = (1 - fs) * Yb / (fs * Ya)) :
    deriv (fun xb ↦ (fs * Ya * xa + (1 - fs) * Yb * xb) / (fs * Ya + (1 - fs) * Yb)) xb = uS / (1 + uS) := by
  subst euS
  have hder : HasDerivAt (fun xb ↦ (fs * Ya * xa + (1 - fs) * Yb * xb) / (fs * Ya + (1 - fs) * Yb)) _ xb :=
    (((hasDerivAt_id' _).const_mul ((1 - fs) * Yb)).const_add (fs * Ya * xa)).div_const (fs * Ya + (1 - fs) * Yb)
  rw [hder.deriv]
  field_simp

/-- The derivative of the expansion coefficient across the lines with respect to the polyimide's Poisson ratio is (1 − fs)·(xb − xa − bS). -/
theorem deriv_expansion_across_wrt_polyimide_poisson_ratio (fs na nb Ya Yb xa xb uS bS : ℝ) (hfs : 0 < fs) (hna : 0 < na) (hnb : 0 < nb)
    (hYa : 0 < Ya) (hYb : 0 < Yb) (hxa : 0 < xa) (hxb : 0 < xb) (hne : 1 + uS ≠ 0)
    (hne1 : fs * Ya + (1 - fs) * Yb ≠ 0) (euS : uS = (1 - fs) * Yb / (fs * Ya))
    (ebS : bS = (xb - xa) * uS / (1 + uS)) :
    deriv (fun nb ↦ fs * (1 + na) * xa + (1 - fs) * (1 + nb) * xb - (fs * na + (1 - fs) * nb) * ((fs * Ya * xa + (1 - fs) * Yb * xb) / (fs * Ya + (1 - fs) * Yb))) nb = (1 - fs) * (xb - xa - bS) := by
  subst ebS euS
  have hder : HasDerivAt (fun nb ↦ fs * (1 + na) * xa + (1 - fs) * (1 + nb) * xb - (fs * na + (1 - fs) * nb) * ((fs * Ya * xa + (1 - fs) * Yb * xb) / (fs * Ya + (1 - fs) * Yb))) _ nb :=
    (((((hasDerivAt_id' _).const_add 1).const_mul (1 - fs)).mul_const xb).const_add (fs * (1 + na) * xa)).fun_sub ((((hasDerivAt_id' _).const_mul (1 - fs)).const_add (fs * na)).mul_const ((fs * Ya * xa + (1 - fs) * Yb * xb) / (fs * Ya + (1 - fs) * Yb)))
  rw [hder.deriv]
  field_simp
  ring

/-- With respect to the polyimide's Young's modulus, the derivative of the expansion coefficient across the lines is −nuS times the derivative of the coefficient along them. -/
theorem polyimide_modulus_deriv_across_eq_neg_mean_poisson_mul_deriv_along (fs na nb Ya Yb xa xb nuS : ℝ) (hfs : 0 < fs) (hna : 0 < na) (hnb : 0 < nb)
    (hYa : 0 < Ya) (hYb : 0 < Yb) (hxa : 0 < xa) (hxb : 0 < xb)
    (hne : fs * Ya + (1 - fs) * Yb ≠ 0) (enuS : nuS = fs * na + (1 - fs) * nb) :
    deriv (fun Yb ↦ fs * (1 + na) * xa + (1 - fs) * (1 + nb) * xb - (fs * na + (1 - fs) * nb) * ((fs * Ya * xa + (1 - fs) * Yb * xb) / (fs * Ya + (1 - fs) * Yb))) Yb = (-nuS) * deriv (fun Yb ↦ (fs * Ya * xa + (1 - fs) * Yb * xb) / (fs * Ya + (1 - fs) * Yb)) Yb := by
  subst enuS
  have hder1 : HasDerivAt (fun Yb ↦ fs * (1 + na) * xa + (1 - fs) * (1 + nb) * xb - (fs * na + (1 - fs) * nb) * ((fs * Ya * xa + (1 - fs) * Yb * xb) / (fs * Ya + (1 - fs) * Yb))) _ Yb :=
    ((((((hasDerivAt_id' _).const_mul (1 - fs)).mul_const xb).const_add (fs * Ya * xa)).fun_div (((hasDerivAt_id' _).const_mul (1 - fs)).const_add (fs * Ya)) hne).const_mul (fs * na + (1 - fs) * nb)).const_sub (fs * (1 + na) * xa + (1 - fs) * (1 + nb) * xb)
  have hder2 : HasDerivAt (fun Yb ↦ (fs * Ya * xa + (1 - fs) * Yb * xb) / (fs * Ya + (1 - fs) * Yb)) _ Yb :=
    ((((hasDerivAt_id' _).const_mul (1 - fs)).mul_const xb).const_add (fs * Ya * xa)).fun_div (((hasDerivAt_id' _).const_mul (1 - fs)).const_add (fs * Ya)) hne
  rw [hder1.deriv, hder2.deriv]
  ring

/-- With respect to the copper's Young's modulus, the derivative of the expansion coefficient across the lines is −nuS times the derivative of the coefficient along them. -/
theorem copper_modulus_deriv_across_eq_neg_mean_poisson_mul_deriv_along (fs na nb Ya Yb xa xb nuS : ℝ) (hfs : 0 < fs) (hna : 0 < na) (hnb : 0 < nb)
    (hYa : 0 < Ya) (hYb : 0 < Yb) (hxa : 0 < xa) (hxb : 0 < xb)
    (hne : fs * Ya + (1 - fs) * Yb ≠ 0) (enuS : nuS = fs * na + (1 - fs) * nb) :
    deriv (fun Ya ↦ fs * (1 + na) * xa + (1 - fs) * (1 + nb) * xb - (fs * na + (1 - fs) * nb) * ((fs * Ya * xa + (1 - fs) * Yb * xb) / (fs * Ya + (1 - fs) * Yb))) Ya = (-nuS) * deriv (fun Ya ↦ (fs * Ya * xa + (1 - fs) * Yb * xb) / (fs * Ya + (1 - fs) * Yb)) Ya := by
  subst enuS
  have hder1 : HasDerivAt (fun Ya ↦ fs * (1 + na) * xa + (1 - fs) * (1 + nb) * xb - (fs * na + (1 - fs) * nb) * ((fs * Ya * xa + (1 - fs) * Yb * xb) / (fs * Ya + (1 - fs) * Yb))) _ Ya :=
    ((((((hasDerivAt_id' _).const_mul fs).mul_const xa).add_const ((1 - fs) * Yb * xb)).fun_div (((hasDerivAt_id' _).const_mul fs).add_const ((1 - fs) * Yb)) hne).const_mul (fs * na + (1 - fs) * nb)).const_sub (fs * (1 + na) * xa + (1 - fs) * (1 + nb) * xb)
  have hder2 : HasDerivAt (fun Ya ↦ (fs * Ya * xa + (1 - fs) * Yb * xb) / (fs * Ya + (1 - fs) * Yb)) _ Ya :=
    ((((hasDerivAt_id' _).const_mul fs).mul_const xa).add_const ((1 - fs) * Yb * xb)).fun_div (((hasDerivAt_id' _).const_mul fs).add_const ((1 - fs) * Yb)) hne
  rw [hder1.deriv, hder2.deriv]
  ring

end ThermalExpansionAlongAndAcrossCopper
